import Mathlib

/-!
# Rovibrational levels and spectroscopic constants of the Kratzer–Fues potential

Two spinless point masses (reduced mass μ, distance r) move nonrelativistically, without external fields, in the Kratzer–Fues potential Vs with well depth Dd and equilibrium distance aa. Put g² = 2μ·aa²·Dd/ħ² and s0 = √(g²+1/4). The vibrational and rotational quantum numbers v and J give w = v+1/2 and K = J(J+1), treated as real variables.

The bound levels, taken as given, are E = −Dd·g²/(w+√(s0²+K))². For large g, the leading coefficients of w, −w², K, −wK and −K² in E are the spectroscopic constants ωₑ = 2Dd/g, ωₑxₑ = 3Dd/g², Bₑ = Dd/g², αₑ = 3Dd/g³ and D_J = Dd/g⁴, all energies.

Ueff is Vs plus the centrifugal term, and eta = 1+K/g². For J = 0, expansion in q = √g·(r/aa−1) gives, in units of Bₑ, a harmonic oscillator with level spacing 2g and the formal perturbation −2√g·q³+3q⁴.
-/

open Real

namespace RovibrationalLevelsAndSpectroscopicConstantsOf

/-- The Kratzer–Fues potential, an attractive Coulomb term plus an inverse-square repulsion, equals Dd·((1 − aa/r)² − 1). -/
theorem kratzer_potential_completed_square (r Dd aa Vs : ℝ) (hr : 0 < r) (hDd : 0 < Dd) (haa : 0 < aa)
    (eVs : Vs = (-2) * Dd * (aa / r - aa ^ 2 / (2 * r ^ 2))) :
    Vs = Dd * ((1 - aa / r) ^ 2 - 1) := by
  subst eVs
  ring

/-- At the equilibrium distance r = aa the potential has the value −Dd. -/
theorem potential_at_equilibrium_eq_neg_depth (Dd aa : ℝ) (hDd : 0 < Dd) (haa : 0 < aa) :
    (-2) * Dd * (aa / aa - aa ^ 2 / (2 * aa ^ 2)) = -Dd := by
  field_simp
  ring

/-- The value of the level formula at w = 0 and K = 0, measured from the bottom of the well, is Dd/(4g² + 1). -/
theorem constant_term_above_well_bottom (g Dd : ℝ) (hg : 0 < g) (hDd : 0 < Dd) :
    Dd - Dd * g ^ 2 / (g ^ 2 + 1 / 4) = Dd / (4 * g ^ 2 + 1) := by
  field_simp
  ring

/-- At w = g/3 the two-term vibrational formula ωₑw − ωₑxₑw² equals one third of the well depth. -/
theorem two_term_vibrational_formula_at_g_div_three (g Dd : ℝ) (hg : 0 < g) (hDd : 0 < Dd) :
    2 * Dd * (g / 3) / g - 3 * Dd * (g / 3) ^ 2 / g ^ 2 = Dd / 3 := by
  field_simp
  ring

/-- The effective potential including the centrifugal term is again of Kratzer–Fues form, with depth Dd/eta and equilibrium distance aa·eta. -/
theorem effective_potential_has_kratzer_form (r g K Dd aa eta Ueff : ℝ) (hr : 0 < r) (hg : 0 < g) (hK : 0 < K) (hDd : 0 < Dd)
    (haa : 0 < aa) (eeta : eta = 1 + K / g ^ 2)
    (eUeff : Ueff = (-2) * Dd * aa / r + Dd * aa ^ 2 * eta / r ^ 2) :
    Ueff = Dd / eta * ((1 - aa * eta / r) ^ 2 - 1) := by
  subst eUeff eeta
  field_simp
  ring

/-- The second-order expression for the cubic perturbation, written with the given oscillator matrix elements from v to v ± 1 and v ± 3, equals −(15/2)(v + 1/2)² − 7/8 in units of Bₑ. -/
theorem cubic_second_order_sum_simplifies (v : ℝ) :
    2 / 8 * (9 * v ^ 3 - 9 * (v + 1) ^ 3 + (v * (v - 1) * (v - 2) - (v + 1) * (v + 2) * (v + 3)) / 3) = (-(15 / 2)) * (v + 1 / 2) ^ 2 - 7 / 8 := by
  ring

/-- The first-order quartic contribution 3·(3/2)(w² + 1/4) and the second-order cubic contribution −(15/2)w² − 7/8 add up to −3w² + 1/4, in units of Bₑ. -/
theorem quartic_and_cubic_contributions_sum (w : ℝ) (hw : 0 < w) :
    3 * (3 / 2) * (w ^ 2 + 1 / 4) - 15 / 2 * w ^ 2 - 7 / 8 = (-3) * w ^ 2 + 1 / 4 := by
  ring

end RovibrationalLevelsAndSpectroscopicConstantsOf
